import Mathlib

/-!
# Buckling of a whisker with a clamped root and a pinned tip

A straight, uniform, linearly elastic whisker grows across a gap and presses against a coating. Its root at x = 0 is clamped. Its tip at x = L cannot shift sideways but can turn freely. Deflections have small slopes.

L is the length of the whisker between root and coating. k is the positive wavenumber of the bent shape, with k² = P/(EI), where P is the compressive force at buckling and EI the bending stiffness. The sideways deflection considered is w(x) = D[kL(1 − cos kx) + sin kx − kx], and D is its amplitude factor, taken positive here. z stands for the dimensionless product kL. The pinned tip requires sin z − z cos z = 0 for a bent shape.
-/

open Real

namespace BucklingOfAWhiskerWithA

/-- The deflection w(x) of the bent whisker, evaluated at the tip x = L, equals D(sin kL − kL cos kL). -/
theorem tip_deflection_of_bent_shape (L k D : ℝ) (hL : 0 < L) (hk : 0 < k) (hD : 0 < D) :
    D * (k * L * (1 - cos (k * L)) + sin (k * L) - k * L) = D * (sin (k * L) - k * L * cos (k * L)) := by
  ring

/-- For positive z, the derivative with respect to z of the buckling-condition function sin z − z cos z is z sin z. -/
theorem deriv_of_buckling_condition_function (z : ℝ) (hz : 0 < z) :
    deriv (fun z ↦ sin z - z * cos z) z = z * sin z := by
  have hder : HasDerivAt (fun z ↦ sin z - z * cos z) _ z :=
    (hasDerivAt_id' _).sin.fun_sub ((hasDerivAt_id' _).fun_mul (hasDerivAt_id' _).cos)
  rw [hder.deriv]
  ring

end BucklingOfAWhiskerWithA
